import Mathlib

/-!
# Loss and utilisation of oxygen atoms in a chamber partly covered by carbon film

Oxygen atoms enter a well-mixed chamber of volume Vc at the constant rate q (atoms per unit time). They are lost on carbon film, on bare wall and through a pump. The gas is Maxwellian with mean speed vb, and no atoms form or vanish by reactions in the gas. The number density is ni at time zero and nt at time t.

An arriving atom is consumed on film with probability ef and lost on bare wall with probability gb, both constant. Af is the film area and At the total area of film and bare wall. P is the pumping speed times 4/vb, the effective area of the pump. Sg is the total effective loss area, ef·Af + gb·(At − Af) + P, constant in time for the density law. Uc is the steady-state utilisation, the fraction of supplied atoms consumed by the film.
-/

open Real

namespace LossAndUtilisationOfOxygenAtoms

/-- The density that relaxes exponentially from ni towards 4·q/(vb·Sg) satisfies the atom balance: Vc times its time derivative equals the supply rate q minus the total loss rate vb·Sg·nt/4. -/
theorem exponential_density_satisfies_atom_balance (t q vb Sg Vc ni nt : ℝ) (ht : 0 < t) (hq : 0 < q) (hvb : 0 < vb) (hSg : 0 < Sg)
    (hVc : 0 < Vc) (hni : 0 < ni)
    (ent : nt = 4 * q / (vb * Sg) + (ni - 4 * q / (vb * Sg)) * exp ((-vb) * Sg * t / (4 * Vc))) :
    Vc * deriv (fun t ↦ 4 * q / (vb * Sg) + (ni - 4 * q / (vb * Sg)) * exp ((-vb) * Sg * t / (4 * Vc))) t = q - vb * Sg * nt / 4 := by
  subst ent
  have hder : HasDerivAt (fun t ↦ 4 * q / (vb * Sg) + (ni - 4 * q / (vb * Sg)) * exp ((-vb) * Sg * t / (4 * Vc))) _ t :=
    ((((hasDerivAt_id' _).const_mul ((-vb) * Sg)).div_const (4 * Vc)).exp.const_mul (ni - 4 * q / (vb * Sg))).const_add (4 * q / (vb * Sg))
  rw [hder.deriv]
  field_simp
  ring

/-- At fixed total area At, the logarithmic derivative of the utilisation with respect to the logarithm of the film area Af equals gb·At + P divided by the total effective loss area. -/
theorem log_derivative_of_utilisation_wrt_film_area (ef gb At Af P Uc : ℝ) (hef : 0 < ef) (hgb : 0 < gb) (hAt : 0 < At) (hAf : 0 < Af)
    (hP : 0 < P) (hne : (ef - gb) * Af + gb * At + P ≠ 0) (hne1 : Uc ≠ 0)
    (eUc : Uc = ef * Af / ((ef - gb) * Af + gb * At + P)) :
    Af * deriv (fun Af ↦ ef * Af / ((ef - gb) * Af + gb * At + P)) Af / Uc = (gb * At + P) / ((ef - gb) * Af + gb * At + P) := by
  subst eUc
  have hder : HasDerivAt (fun Af ↦ ef * Af / ((ef - gb) * Af + gb * At + P)) _ Af :=
    ((hasDerivAt_id' _).const_mul ef).fun_div ((((hasDerivAt_id' _).const_mul (ef - gb)).add_const (gb * At)).add_const P) hne
  rw [hder.deriv]
  field_simp
  ring

end LossAndUtilisationOfOxygenAtoms
